import Mathlib

/-!
# Recombination centres and doping loss in an irradiated n-type semiconductor

Irradiation of an n-type layer creates recombination centres with a single level, which exchange electrons and holes with the bands. The electron and hole densities are n and p; n1 and p1 are their equilibrium values if the Fermi level made the level half filled. The capture coefficients are cn for electrons and cp for holes, f is the fraction of centres holding an electron, Nt the density of centres and U the net recombination rate per volume.

The layer has net donor density N and receives the fluence Fl (particles per area). Per unit fluence, g centres are created and r free electrons lost, both per volume. The hole lifetime is t0 before irradiation and tF after it. The formula for tF assumes low injection, with centres filled by electrons, and unchanged background recombination.
-/

open Real

namespace RecombinationCentresAndDopingLossIn

/-- With the filled fraction f given here, the net capture rate of electrons per centre equals the net capture rate of holes per centre. -/
theorem net_electron_capture_eq_net_hole_capture (n p n1 p1 cn cp f : ℝ) (hn : 0 < n) (hp : 0 < p) (hn1 : 0 < n1) (hp1 : 0 < p1)
    (hcn : 0 < cn) (hcp : 0 < cp)
    (ef : f = (cn * n + cp * p1) / (cn * (n + n1) + cp * (p + p1))) :
    cn * (n * (1 - f) - n1 * f) = cp * (p * f - p1 * (1 - f)) := by
  subst ef
  field_simp
  ring

/-- With the same filled fraction f, the net hole capture rate per volume equals the recombination rate U, written in terms of the carrier densities without f. -/
theorem net_hole_capture_eq_recombination_rate (n p n1 p1 cn cp Nt U f : ℝ) (hn : 0 < n) (hp : 0 < p) (hn1 : 0 < n1) (hp1 : 0 < p1)
    (hcn : 0 < cn) (hcp : 0 < cp) (hNt : 0 < Nt)
    (eU : U = Nt * cn * cp * (n * p - n1 * p1) / (cn * (n + n1) + cp * (p + p1)))
    (ef : f = (cn * n + cp * p1) / (cn * (n + n1) + cp * (p + p1))) :
    cp * Nt * (p * f - p1 * (1 - f)) = U := by
  subst ef eU
  field_simp
  ring

/-- The lost fraction of the doping, r·Fl/N, equals the increase in inverse lifetime from 1/t0 to 1/tF multiplied by r/(g·cp·N). -/
theorem lost_doping_fraction_from_lifetimes (cp N r g Fl t0 tF : ℝ) (hcp : 0 < cp) (hN : 0 < N) (hr : 0 < r) (hg : 0 < g)
    (hFl : 0 < Fl) (ht0 : 0 < t0) (etF : tF = t0 / (1 + g * cp * Fl * t0)) :
    r / (g * cp * N) * (1 / tF - 1 / t0) = r * Fl / N := by
  subst etF
  field_simp
  ring

end RecombinationCentresAndDopingLossIn
